import Mathlib

/-!
# Logarithmic life and gate-to-contact spacing in the E model

A gate-to-contact segment with uniform spacing is held at a constant voltage U. Its life is the time t₆₃ at which the failed fraction reaches 1 − 1/e. The E model is taken as a premise: the natural logarithm of the life is a constant minus g times the field, and the field is the voltage divided by the spacing. The positive constant g is thus the decrease of the logarithm of the life per unit of field. The length y0 is the reference spacing, and d is a positive increase of the spacing, so that the wider spacing is y0 + d. The constant term of the logarithm is omitted, since it affects neither derivatives nor differences.
-/

open Real

namespace LogarithmicLifeAndGateToContact

/-- The spacing-dependent part of the logarithm of the life, −g·U/y0, has the derivative g·U/y0² with respect to the spacing y0. -/
theorem deriv_log_life_wrt_spacing (g U y0 : ℝ) (hg : 0 < g) (hU : 0 < U) (hy0 : 0 < y0) :
    deriv (fun y0 ↦ (-g) * U / y0) y0 = g * U / y0 ^ 2 := by
  have hder : HasDerivAt (fun y0 ↦ (-g) * U / y0) _ y0 :=
    (hasDerivAt_const _ ((-g) * U)).fun_div (hasDerivAt_id' _) (by positivity)
  rw [hder.deriv]
  ring

/-- When the spacing grows from y0 to y0 + d, the E-model expression for the logarithm of the life rises by the linear estimate (g·U/y0²)·d times the ratio y0/(y0 + d) of the old spacing to the new one. -/
theorem log_life_gain_eq_linear_gain_mul_spacing_ratio (g U y0 d : ℝ) (hg : 0 < g) (hU : 0 < U) (hy0 : 0 < y0) (hd : 0 < d) :
    g * U / y0 - g * U / (y0 + d) = g * U / y0 ^ 2 * d * y0 / (y0 + d) := by
  field_simp
  ring

end LogarithmicLifeAndGateToContact
